import Mathlib

/-!
# Variational energy of donor p levels in an ellipsoidal valley

An electron is bound to a singly charged donor in a semiconductor whose conduction-band valley is an ellipsoid of revolution about z. In effective-mass theory, its 2p0 and 2p± levels are approximated by the trial functions z·exp(−s) and x·exp(−s), with s² = (x² + y²)/aa² + z²/b². The ratio b/aa is held fixed, so the mean energy depends only on the transverse length aa and equals KK/aa² − VV/aa. Here KK/aa² is the mean kinetic energy and −VV/aa the mean Coulomb energy; KK and VV are positive and do not depend on aa. Lengths are in effective Bohr radii and energies in effective Rydbergs, both formed with the transverse mass and the permittivity of the crystal.
-/

open Real

namespace VariationalEnergyOfDonorPLevels

/-- The derivative of the mean energy KK/aa² − VV/aa with respect to the transverse length aa is zero at aa = 2·KK/VV. -/
theorem energy_stationary_at_transverse_length (KK VV : ℝ) (hKK : 0 < KK) (hVV : 0 < VV) :
    deriv (fun aa ↦ KK / aa ^ 2 - VV / aa) (2 * KK / VV) = 0 := by
  have hder : HasDerivAt (fun aa ↦ KK / aa ^ 2 - VV / aa) _ (2 * KK / VV) :=
    ((hasDerivAt_const _ KK).fun_div ((hasDerivAt_id' _).fun_pow 2) (by positivity)).fun_sub ((hasDerivAt_const _ VV).fun_div (hasDerivAt_id' _) (by positivity))
  rw [hder.deriv]
  grind

/-- At the transverse length 2·KK/VV, the mean energy equals −VV²/(4·KK). -/
theorem energy_at_stationary_transverse_length (KK VV : ℝ) (hKK : 0 < KK) (hVV : 0 < VV) :
    KK / (2 * KK / VV) ^ 2 - VV / (2 * KK / VV) = (-VV ^ 2) / (4 * KK) := by
  field_simp
  ring

end VariationalEnergyOfDonorPLevels
